import Mathlib

/-!
# Metal activity in a nitride MNₓ: random versus ordered nitrogen vacancies

A single-phase nitride MNₓ, with a full metal sublattice and one nitrogen site per metal atom, is in equilibrium with ideal N₂ gas of partial pressure p at fixed temperature and total pressure. xs is the nitrogen content x, so 1 − xs is the vacancy fraction. The metal activity a obeys the Gibbs–Duhem relation d ln a = −xs·½ d ln p.

Random filling of the sites, which is wrong for strongly ordered vacancies, gives the isotherm xs/(1 − xs) ∝ √p.

In the ordered model the sites form independent groups of ms sites. Each group holds at most one vacancy, which has gs equivalent positions. The fraction of groups holding a vacancy is th = ms(1 − xs), so xs = 1 − th/ms, and the isotherm is gs(1 − th)/th ∝ √p.

log is the natural logarithm.
-/

open Real

namespace MetalActivityInANitrideMn

/-- The derivative of ln[xs/(1 − xs)] with respect to xs, which is the slope of ½ ln p under random filling, equals 1/[xs(1 − xs)]. -/
theorem random_filling_log_isotherm_slope (xs : ℝ) (hxs : 0 < xs) (hne : 1 - xs ≠ 0) (hne1 : xs * (1 - xs) ≠ 0) :
    deriv (fun xs ↦ log (xs / (1 - xs))) xs = 1 / (xs * (1 - xs)) := by
  have hder : HasDerivAt (fun xs ↦ log (xs / (1 - xs))) _ xs :=
    ((hasDerivAt_id' _).fun_div ((hasDerivAt_id' _).const_sub 1) hne).log (by positivity)
  rw [hder.deriv]
  field_simp
  ring

/-- Under random filling, the Gibbs–Duhem expression for d ln a/d xs, namely −xs times the derivative of ln[xs/(1 − xs)], equals the derivative of ln(1 − xs), the logarithm of the vacancy fraction. -/
theorem random_filling_log_activity_slope_eq_log_vacancy_fraction_slope (xs : ℝ) (hxs : 0 < xs) (hne : 1 - xs ≠ 0) :
    (-xs) * deriv (fun xs ↦ log (xs / (1 - xs))) xs = deriv (fun xs ↦ log (1 - xs)) xs := by
  have hder1 : HasDerivAt (fun xs ↦ log (xs / (1 - xs))) _ xs :=
    ((hasDerivAt_id' _).fun_div ((hasDerivAt_id' _).const_sub 1) hne).log (by positivity)
  have hder2 : HasDerivAt (fun xs ↦ log (1 - xs)) _ xs :=
    ((hasDerivAt_id' _).const_sub 1).log hne
  rw [hder1.deriv, hder2.deriv]
  field_simp
  ring

/-- In the ordered model, the Gibbs–Duhem expression for d ln a/d th, namely −(1 − th/ms) times the derivative of ln[gs(1 − th)/th] with respect to th, equals 1/th + (1 − 1/ms)/(1 − th), which does not depend on gs. -/
theorem ordered_vacancies_log_activity_slope (th ms gs : ℝ) (hth : 0 < th) (hms : 0 < ms) (hgs : 0 < gs) (hne : 1 - th ≠ 0) :
    (-(1 - th / ms)) * deriv (fun th ↦ log (gs * (1 - th) / th)) th = 1 / th + (1 - 1 / ms) / (1 - th) := by
  have hder : HasDerivAt (fun th ↦ log (gs * (1 - th) / th)) _ th :=
    ((((hasDerivAt_id' _).const_sub 1).const_mul gs).fun_div (hasDerivAt_id' _) (by positivity)).log (by positivity)
  rw [hder.deriv]
  field_simp
  ring

end MetalActivityInANitrideMn
